import Mathlib

/-!
# Cubic anharmonicity and the errors of the vertical and adiabatic Hessian models

An electronic transition couples to one mass-weighted vibrational mode. The excited surface is w²x²/2 + f·x³/6 above its minimum at x = 0, with frequency w and cubic coefficient f. The vertical point (the ground-state minimum) lies at x = d > 0. The adiabatic Hessian (AH) and vertical Hessian (VH) models replace this surface by its second-order expansion about x = 0 and x = d, respectively.

The true reorganisation energy is l1 = w²d²/2 + f·d³/6, and L0 = w²d²/2 is its AH value. S0 = wd²/(2ħ) is the Huang–Rhys factor and ep = f·d/w² the dimensionless cubic parameter. In units of ħw, the VH 0–0 energy minus the AH 0–0 energy is S0·ep·(4 + ep)/(12(1 + ep)) + (√(1 + ep) − 1)/2, the differences of minimum and zero-point energies, respectively.
-/

open Real

namespace CubicAnharmonicityAndTheErrorsOf

/-- For positive w, d and f, the AH reorganisation energy minus the true one equals −f·d³/6. -/
theorem adiabatic_hessian_reorganisation_energy_error (w d f L0 l1 : ℝ) (hw : 0 < w) (hd : 0 < d) (hf : 0 < f) (eL0 : L0 = w ^ 2 * d ^ 2 / 2)
    (el1 : l1 = w ^ 2 * d ^ 2 / 2 + f * d ^ 3 / 6) :
    L0 - l1 = (-f) * d ^ 3 / 6 := by
  subst el1 eL0
  ring

/-- For positive w and f, the cubic surface at the barrier position x = −2w²/f lies 2w⁶/(3f²) above the bottom of the well. -/
theorem cubic_surface_height_at_barrier (w f : ℝ) (hw : 0 < w) (hf : 0 < f) :
    w ^ 2 * ((-2) * w ^ 2 / f) ^ 2 / 2 + f * ((-2) * w ^ 2 / f) ^ 3 / 6 = 2 * w ^ 6 / (3 * f ^ 2) := by
  field_simp
  ring

/-- At fixed S0 > 0, the VH 0–0 energy minus the AH 0–0 energy, in units of ħw, has derivative S0/3 + 1/4 with respect to ep at ep = 0. -/
theorem vh_minus_ah_zero_zero_energy_slope (S0 : ℝ) (hS0 : 0 < S0) :
    deriv (fun ep ↦ S0 * ep * (4 + ep) / (12 * (1 + ep)) + (√(1 + ep) - 1) / 2) 0 = S0 / 3 + 1 / 4 := by
  have hder : HasDerivAt (fun ep ↦ S0 * ep * (4 + ep) / (12 * (1 + ep)) + (√(1 + ep) - 1) / 2) _ 0 :=
    ((((hasDerivAt_id' _).const_mul S0).fun_mul ((hasDerivAt_id' _).const_add 4)).fun_div (((hasDerivAt_id' _).const_add 1).const_mul 12) (by positivity)).fun_add (((((hasDerivAt_id' _).const_add 1).sqrt (by positivity)).sub_const 1).div_const 2)
  rw [hder.deriv]
  ring

end CubicAnharmonicityAndTheErrorsOf
